import Mathlib

/-!
# Algebra of the first correction to the uniform Airy formula at a tangent bifurcation of the kicked rotor

A kicked rotor with kick strength 2πκ and scaled Planck constant 2π/N (N even) has a tangent bifurcation at κ = 1. The two orbits born there contribute to the trace through J = (1/2π)∫exp[iNf(y)]dy, where f(y) = κ sin y − y and y runs over one period. A new coordinate q makes the action cubic, f = ζq − q³/3. For κ > 1 the orbits lie at q = ±√ζ.

In the theorems, sq is √ζ and gg is the amplitude g = dy/dq at q = √ζ; both are positive. Below, g′ and g″ are q-derivatives there, and t = √(κ²−1). The chain-rule relation t = 2·sq/gg² is taken as given and substituted throughout.

To first correction, J ≈ gg·[N^(−1/3)Ai(−z) + bN^(−5/3)Ai′(−z)], with z = N^(2/3)ζ and b = (sq·g″ − g′)/(4·sq³·gg). The theorems check algebraic steps toward b.
-/

open Real

namespace AlgebraOfTheFirstCorrectionTo

/-- With ζ = sq², the cubic ζq − q³/3 takes the value 2·sq³/3, that is (2/3)ζ^(3/2), at the orbit q = sq. -/
theorem cubic_action_value_at_orbit (sq : ℝ) (hsq : 0 < sq) :
    sq ^ 2 * sq - sq ^ 3 / 3 = 2 * sq ^ 3 / 3 := by
  ring

/-- With t = 2·sq/gg², the expression g′ = gg·(2 − gg³)/(6·sq) satisfies gg³ + 3t·gg·g′ = 2, the chain-rule relation for the third derivative of the action at the orbit. -/
theorem amplitude_slope_satisfies_third_order_relation (sq gg : ℝ) (hsq : 0 < sq) (hgg : 0 < gg) :
    gg ^ 3 + 3 * (2 * sq / gg ^ 2) * gg * (gg * (2 - gg ^ 3) / (6 * sq)) = 2 := by
  field_simp
  ring

/-- With t = 2·sq/gg², the expressions g′ = gg·(2 − gg³)/(6·sq) and g″/gg = gg²/4 + (5·gg⁶ − 8·gg³ − 4)/(48·sq²) satisfy t(3g′² + 4·gg·g″) = t·gg⁴ − 6·gg²·g′. This is the chain-rule relation for the fourth derivative of the action at the orbit. -/
theorem amplitude_derivatives_satisfy_fourth_order_relation (sq gg : ℝ) (hsq : 0 < sq) (hgg : 0 < gg) :
    2 * sq / gg ^ 2 * (3 * (gg * (2 - gg ^ 3) / (6 * sq)) ^ 2 + 4 * gg ^ 2 * (gg ^ 2 / 4 + (5 * gg ^ 6 - 8 * gg ^ 3 - 4) / (48 * sq ^ 2))) = 2 * sq / gg ^ 2 * gg ^ 4 - 6 * gg ^ 2 * (gg * (2 - gg ^ 3) / (6 * sq)) := by
  field_simp
  ring

/-- Inserting g′/gg = (2 − gg³)/(6·sq) and g″/gg = gg²/4 + (5·gg⁶ − 8·gg³ − 4)/(48·sq²) into the correction coefficient b = (sq·g″/gg − g′/gg)/(4·sq³) gives b = [1/(8t) + 5/(24t³)]/√ζ − 5/(48ζ²), where t = 2·sq/gg² and ζ = sq². -/
theorem correction_coefficient_closed_form (sq gg : ℝ) (hsq : 0 < sq) (hgg : 0 < gg) :
    (sq * (gg ^ 2 / 4 + (5 * gg ^ 6 - 8 * gg ^ 3 - 4) / (48 * sq ^ 2)) - (2 - gg ^ 3) / (6 * sq)) / (4 * sq ^ 3) = (1 / (8 * (2 * sq / gg ^ 2)) + 5 / (24 * (2 * sq / gg ^ 2) ^ 3)) / sq - 5 / (48 * sq ^ 4) := by
  field_simp
  ring

end AlgebraOfTheFirstCorrectionTo
